import Mathlib

/-!
# Fisher renormalisation in a compressible magnet at constant volume

A compressible magnet has transition temperature T₀(1+λp) at pressure p. Fixing its volume renormalises the critical exponents; al is the constant-pressure heat-capacity exponent α. A mean-field model has the free energy density, omitting a smooth background,
φ = a(τm²/2+m⁶/6−hm) + (K/2)(e+aλm²/2)²,
with strain e.

Here tauS is τ=(T−T₀)/T₀, pr the pressure p, mg the magnetisation m, hf the reduced field h, aS the energy density a, KS the bulk modulus K, lS the coefficient λ (taken positive), and estar the equilibrium strain at pressure p. Both Wf and wS denote the coupling w=aKλ²/2.

In the ordered state at fixed volume (e=0, h=0, τ<0), uS is |τ|, Ss is s=√(1+4|τ|/w²), and Msq is the equilibrium value m²=w(s−1)/2. The reduced singular heat capacities at constant pressure and volume are taken as Cp=a/(4m²) and Cv=Cp/(1+Kλ²Cp).
-/

open Real

namespace FisherRenormalisationInACompressibleMagnet

/-- The renormalised exponent α_R = −α/(1−α) and the quantity (2−α)/(1−α) add up to 2. The latter is 2β_R + γ_R when the pure exponents obey α + 2β + γ = 2 and the magnetisation and susceptibility exponents β and γ are each divided by 1−α. -/
theorem renormalised_exponents_sum_to_two (al : ℝ) (hal : 0 < al) (hne : 1 - al ≠ 0) :
    (-al) / (1 - al) + (2 - al) / (1 - al) = 2 := by
  field_simp
  ring

/-- At the strain e = −p/K − aλm²/2, the sum φ + pe equals −p²/(2K) + a((τ−λp)m²/2 + m⁶/6 − hm). The pressure shifts τ to τ − λp, and there is no term in m⁴. -/
theorem gibbs_energy_at_equilibrium_strain (tauS pr hf mg aS KS lS estar : ℝ) (hmg : 0 < mg) (haS : 0 < aS) (hKS : 0 < KS)
    (hlS : 0 < lS) (eestar : estar = (-pr) / KS - aS * lS * mg ^ 2 / 2) :
    aS * (tauS * mg ^ 2 / 2 + mg ^ 6 / 6 - hf * mg) + KS / 2 * (estar + aS * lS * mg ^ 2 / 2) ^ 2 + pr * estar = (-pr ^ 2) / (2 * KS) + aS * ((tauS - lS * pr) * mg ^ 2 / 2 + mg ^ 6 / 6 - hf * mg) := by
  subst eestar
  field_simp
  ring

/-- The general coupling Kλ²A/(1−α), evaluated with the model's heat-capacity amplitude A = a/4 and exponent α = 1/2, equals w = aKλ²/2. -/
theorem general_coupling_equals_model_coupling (aS KS lS Wf : ℝ) (haS : 0 < aS) (hKS : 0 < KS) (hlS : 0 < lS)
    (eWf : Wf = aS * KS * lS ^ 2 / 2) :
    KS * lS ^ 2 * (aS / 4) / (1 - 1 / 2) = Wf := by
  subst eWf
  ring

/-- At zero strain the elastic energy becomes a quartic term in the magnetisation: φ = a(τm²/2 + wm⁴/4 + m⁶/6 − hm). -/
theorem zero_strain_free_energy_has_quartic_term (tauS hf mg aS KS lS Wf : ℝ) (hmg : 0 < mg) (haS : 0 < aS) (hKS : 0 < KS) (hlS : 0 < lS)
    (eWf : Wf = aS * KS * lS ^ 2 / 2) :
    aS * (tauS * mg ^ 2 / 2 + mg ^ 6 / 6 - hf * mg) + KS / 2 * (0 + aS * lS * mg ^ 2 / 2) ^ 2 = aS * (tauS * mg ^ 2 / 2 + Wf * mg ^ 4 / 4 + mg ^ 6 / 6 - hf * mg) := by
  subst eWf
  ring

/-- At the crossover scale |τ| = 2w², the variable s = √(1 + 4|τ|/w²) equals 3. -/
theorem s_equals_three_at_crossover (wS : ℝ) (hwS : 0 < wS) :
    √(1 + 4 * (2 * wS ^ 2) / wS ^ 2) = 3 := by
  field_simp
  ring

/-- The derivative of the squared magnetisation at fixed volume, m² = w(s−1)/2, with respect to |τ| is 1/(ws). -/
theorem derivative_of_squared_magnetisation (wS uS Ss : ℝ) (hwS : 0 < wS) (huS : 0 < uS) (eSs : Ss = √(1 + 4 * uS / wS ^ 2)) :
    deriv (fun uS ↦ wS * (√(1 + 4 * uS / wS ^ 2) - 1) / 2) uS = 1 / (wS * Ss) := by
  subst eSs
  have hder : HasDerivAt (fun uS ↦ wS * (√(1 + 4 * uS / wS ^ 2) - 1) / 2) _ uS :=
    (((((((hasDerivAt_id' _).const_mul 4).div_const (wS ^ 2)).const_add 1).sqrt (by positivity)).sub_const 1).const_mul wS).div_const 2
  rw [hder.deriv]
  field_simp
  ring

/-- With Cp = a/(4m²), Kλ² = 2w/a and m² = w(s−1)/2, the constant-volume heat capacity Cp/(1 + Kλ²Cp) equals a/(2ws). -/
theorem constant_volume_heat_capacity_closed_form (aS wS uS Ss Msq : ℝ) (haS : 0 < aS) (hwS : 0 < wS) (huS : 0 < uS)
    (hne : 1 + 2 * wS / aS * aS / (4 * Msq) ≠ 0) (hne1 : 4 * Msq ≠ 0)
    (eSs : Ss = √(1 + 4 * uS / wS ^ 2)) (eMsq : Msq = wS * (Ss - 1) / 2) :
    aS / (4 * Msq) / (1 + 2 * wS / aS * aS / (4 * Msq)) = aS / (2 * wS * Ss) := by
  subst eMsq eSs
  grind

/-- For m² = w(s−1)/2, the expression 4m⁴ + 2wm², which is (1/a)∂²φ/∂m² in the ordered state at fixed volume, equals w²s(s−1). -/
theorem free_energy_curvature_closed_form (wS uS Ss Msq : ℝ) (hwS : 0 < wS) (huS : 0 < uS) (eSs : Ss = √(1 + 4 * uS / wS ^ 2))
    (eMsq : Msq = wS * (Ss - 1) / 2) :
    4 * Msq ^ 2 + 2 * wS * Msq = wS ^ 2 * Ss * (Ss - 1) := by
  subst eMsq eSs
  ring

end FisherRenormalisationInACompressibleMagnet
